import Mathlib

/-!
# Cumulants of the hop count of colloids on a driven ring

Ns colloids hop forward at unit rate into empty neighbouring traps on a ring of Ls traps (totally asymmetric simple exclusion process). The long-time cumulant generating function per unit time, λ(γ), of the total hop count is taken as given by the Derrida–Lebowitz series in a parameter B:

γ = −Σ aₚBᵖ, λ = −Σ bₚBᵖ,

where p ≥ 1 is the order of the term, aₚ = binom(p·Ls, p·Ns)/(p·Ls), and bₚ/aₚ = p·Ns(Ls − Ns)/(p·Ls − 1).

The mean hop count grows at the rate J = Ns(Ls − Ns)/(Ls − 1), and the third cumulant at the rate

K₃ = 12J[a₂²/((2Ls − 1)a₁⁴) − a₃/((3Ls − 1)a₁³)].

The theorems are algebraic identities for these expressions, with Ls, Ns and p treated as positive reals and the denominators assumed non-zero.
-/

open Real

namespace CumulantsOfTheHopCountOf

/-- The mean current J minus the ratio bₚ/aₚ of the series coefficients equals J(p − 1)/(p·Ls − 1). -/
theorem mean_current_sub_coefficient_ratio (p Ls Ns : ℝ) (hp : 0 < p) (hLs : 0 < Ls) (hNs : 0 < Ns) (hne : Ls - 1 ≠ 0)
    (hne1 : p * Ls - 1 ≠ 0) :
    Ns * (Ls - Ns) / (Ls - 1) - p * Ns * (Ls - Ns) / (p * Ls - 1) = Ns * (Ls - Ns) / (Ls - 1) * (p - 1) / (p * Ls - 1) := by
  grind

/-- With the values for a lone colloid inserted, J = a₁ = 1, a₂ = (2Ls − 1)/2 and a₃ = (3Ls − 1)(3Ls − 2)/6, the expression for K₃ equals 1, the value for a Poisson process of unit rate. -/
theorem lone_colloid_third_cumulant_rate_eq_one (Ls : ℝ) (hLs : 0 < Ls) (hne : 2 * Ls - 1 ≠ 0) (hne1 : 3 * Ls - 1 ≠ 0) :
    12 * (((2 * Ls - 1) / 2) ^ 2 / (2 * Ls - 1) - (3 * Ls - 1) * (3 * Ls - 2) / 6 / (3 * Ls - 1)) = 1 := by
  grind

end CumulantsOfTheHopCountOf
